import Mathlib

/-!
# Arrhenius Rate Constant under a Sinusoidal Temperature Cycle

A planar intermetallic layer of thickness x grows between solid Cu and Sn according to dx/dt = k/x. The parabolic constant k follows the Arrhenius law with a temperature-independent prefactor. The absolute temperature is uniform in the joint and varies in time as Ts + av·s, where Ts is the mean temperature, av the amplitude (0 < av < Ts) and s = sin(ωt), with ω the angular frequency and t the time. Qs is the molar activation energy and Rs the gas constant. Two dimensionless parameters describe the cycle: ep = av/Ts is the relative amplitude, and zz = Qs·av/(Rs·Ts²) is the coefficient of s in the linearized Arrhenius exponent. The ratio of k at the temperature Ts + av·s to k at Ts is exp(zz·s/(1 + ep·s)).
-/

open Real

namespace ArrheniusRateConstantUnderASinusoidal

/-- The Arrhenius exponent Qs/Rs·(1/Ts − 1/(Ts + av·s)) equals zz·s/(1 + ep·s), with zz and ep written out as Qs·av/(Rs·Ts²) and av/Ts. -/
theorem arrhenius_exponent_in_dimensionless_form (Qs Rs Ts av s : ℝ) (hQs : 0 < Qs) (hRs : 0 < Rs) (hTs : 0 < Ts) (hav : 0 < av)
    (hne : Ts + av * s ≠ 0) (hne1 : 1 + av / Ts * s ≠ 0) :
    Qs / Rs * (1 / Ts - 1 / (Ts + av * s)) = Qs * av / (Rs * Ts ^ 2) * s / (1 + av / Ts * s) := by
  field_simp
  ring

/-- The exponent zz·s/(1 + ep·s) equals its linear part zz·s minus the remainder zz·ep·s²/(1 + ep·s). -/
theorem exponent_eq_linear_part_sub_remainder (zz ep s : ℝ) (hzz : 0 < zz) (hep : 0 < ep) (hne : 1 + ep * s ≠ 0) :
    zz * s / (1 + ep * s) = zz * s - zz * ep * s ^ 2 / (1 + ep * s) := by
  grind

/-- The derivative of the rate constant ratio exp(zz·s/(1 + ep·s)) with respect to ep, at fixed zz and s, is −zz·s²·exp(zz·s) at ep = 0. -/
theorem deriv_rate_ratio_wrt_relative_amplitude_at_zero (zz s : ℝ) (hzz : 0 < zz) (hne : 1 + 0 * s ≠ 0) :
    deriv (fun ep ↦ exp (zz * s / (1 + ep * s))) 0 = (-zz) * s ^ 2 * exp (zz * s) := by
  have hder : HasDerivAt (fun ep ↦ exp (zz * s / (1 + ep * s))) _ 0 :=
    ((hasDerivAt_const _ (zz * s)).fun_div (((hasDerivAt_id' _).mul_const s).const_add 1) (by positivity)).exp
  rw [hder.deriv]
  ring

end ArrheniusRateConstantUnderASinusoidal
